import Mathlib

/-!
# Insertion loss and isolation of a series GaN HEMT switch

A series transistor switch is modelled as linear and lumped: a resistance R when on, a capacitance C when off, with no path through the gate or to ground. Source and load match the real line impedance z0; nu is the frequency. For gate width w, R = p/w and C = q·w, where p (resistance times width) and q (capacitance per width) are constants.

A series impedance Z gives transmission S₂₁ = 1/(1 + Z/(2·z0)) and reflection S₁₁ = 1 − S₂₁. Define r = R/(2·z0) and x = 4π·nu·C·z0. When on, S₂₁ = 1/(1 + r) and S₁₁ = r/(1 + r); when off, |S₂₁|² = 1/(1 + 1/x²). The symbol u = r·x equals nu/f_c, with cutoff frequency f_c = 1/(2π·p·q). All variables are positive.
-/

open Real

namespace InsertionLossAndIsolationOfA

/-- With S₁₁ = r/(1 + r) and S₂₁ = 1/(1 + r) in the on state, the absorbed power fraction 1 − |S₁₁|² − |S₂₁|² equals 2r/(1 + r)². -/
theorem on_state_absorbed_power_fraction (r : ℝ) (hr : 0 < r) :
    1 - (r / (1 + r)) ^ 2 - 1 / (1 + r) ^ 2 = 2 * r / (1 + r) ^ 2 := by
  field_simp
  ring

/-- The product of r = (p/w)/(2·z0) and x = 4π·nu·q·w·z0 equals 2π·nu·p·q, which depends on neither the gate width nor the line impedance. -/
theorem rx_product_independent_of_width_and_line_impedance (z0 w p q nu : ℝ) (hz0 : 0 < z0) (hw : 0 < w) (hp : 0 < p) (hq : 0 < q) (hnu : 0 < nu) :
    p / w / (2 * z0) * (4 * π * nu * q * w * z0) = 2 * π * nu * p * q := by
  field_simp
  ring

/-- With x = u/r, the ratio of on-state to off-state transmitted power, (1 + 1/x²)/(1 + r)², equals (r² + u²)/(u²(1 + r)²). -/
theorem on_off_power_ratio_in_terms_of_normalized_frequency (r u : ℝ) (hr : 0 < r) (hu : 0 < u) :
    (1 + 1 / (u / r) ^ 2) / (1 + r) ^ 2 = (r ^ 2 + u ^ 2) / (u ^ 2 * (1 + r) ^ 2) := by
  field_simp
  ring

end InsertionLossAndIsolationOfA
